import Mathlib

/-!
# Space widths and spacer tolerance in self-aligned octuple patterning

Mandrels of width ms stand at pitch Ps. Three times, spacers are deposited on both sidewalls of every line and the line is removed; the spacers, of widths sa, sb and sc in turn, are the next lines. Sidewalls are vertical, spacers conformal, widths are preserved and no space closes. The lengths ca, cb and cc run from the centre of a line to the centre of a spacer on its sidewall, in generations one to three.

The last theorem concerns N generations designed for equal final spaces. Here fd is final line width over final pitch, y is 2⁻ᴺ and q is (−1)ᴺ, held fixed in the derivative. In units of the mandrel pitch, the common space is (1 − fd)·y and the mandrel width (1 + q·(3·fd − 1)·y)/3. The differentiated function is the common fractional increase of all spacer widths that closes the gap between neighbouring mandrels' patterns.
-/

open Real

namespace SpaceWidthsAndSpacerToleranceIn

/-- The final space left at the position of a mandrel is as wide as the mandrel less twice the summed widths of the second and third spacers. -/
theorem mandrel_space_width (ms sa sb sc ca cb cc : ℝ) (hms : 0 < ms) (hsa : 0 < sa) (hsb : 0 < sb) (hsc : 0 < sc)
    (eca : ca = (ms + sa) / 2) (ecb : cb = (sa + sb) / 2) (ecc : cc = (sb + sc) / 2) :
    2 * (ca - cb - cc) - sc = ms - 2 * (sb + sc) := by
  subst ecc ecb eca
  ring

/-- The final space left at the position of a first-generation spacer is as wide as that spacer less twice the width of the third spacer. -/
theorem first_spacer_space_width (ms sa sb sc ca cb cc : ℝ) (hms : 0 < ms) (hsa : 0 < sa) (hsb : 0 < sb) (hsc : 0 < sc)
    (eca : ca = (ms + sa) / 2) (ecb : cb = (sa + sb) / 2) (ecc : cc = (sb + sc) / 2) :
    ca + cb - cc - (ca - cb + cc) - sc = sa - 2 * sc := by
  subst ecc ecb eca
  ring

/-- The final space left at the position of a second-generation spacer is as wide as that spacer. -/
theorem second_spacer_space_width (ms sa sb sc ca cb cc : ℝ) (hms : 0 < ms) (hsa : 0 < sa) (hsb : 0 < sb) (hsc : 0 < sc)
    (eca : ca = (ms + sa) / 2) (ecb : cb = (sa + sb) / 2) (ecc : cc = (sb + sc) / 2) :
    ca - cb + cc - (ca - cb - cc) - sc = sb := by
  subst ecc ecb eca
  ring

/-- The final space between the outermost lines of neighbouring mandrels is the original gap between the mandrels less twice the sum of the three spacer widths. -/
theorem remaining_mandrel_gap_width (Ps ms sa sb sc ca cb cc : ℝ) (hPs : 0 < Ps) (hms : 0 < ms) (hsa : 0 < sa) (hsb : 0 < sb)
    (hsc : 0 < sc) (eca : ca = (ms + sa) / 2) (ecb : cb = (sa + sb) / 2)
    (ecc : cc = (sb + sc) / 2) :
    Ps - 2 * (ca + cb + cc) - sc = Ps - ms - 2 * (sa + sb + sc) := by
  subst ecc ecb eca
  ring

/-- The derivative of the critical fractional spacer error with respect to y, taken at y = 0, is 3(1 − fd)/2. -/
theorem deriv_critical_spacer_error_at_zero (fd q : ℝ) (hfd : 0 < fd) (hne : 1 - (1 + q * (3 * fd - 1) * 0) / 3 - (1 - fd) * 0 ≠ 0) :
    deriv (fun y ↦ (1 - fd) * y / (1 - (1 + q * (3 * fd - 1) * y) / 3 - (1 - fd) * y)) 0 = 3 * (1 - fd) / 2 := by
  have hder : HasDerivAt (fun y ↦ (1 - fd) * y / (1 - (1 + q * (3 * fd - 1) * y) / 3 - (1 - fd) * y)) _ 0 :=
    ((hasDerivAt_id' _).const_mul (1 - fd)).fun_div ((((((hasDerivAt_id' _).const_mul (q * (3 * fd - 1))).const_add 1).div_const 3).const_sub 1).fun_sub ((hasDerivAt_id' _).const_mul (1 - fd))) (by positivity)
  rw [hder.deriv]
  ring

end SpaceWidthsAndSpacerToleranceIn
